import Mathlib

/-!
# Erase stress on a leaky word line

At time 0 the potential of a well steps from 0 to v and then stays constant. A word line, initially at potential 0, has constant capacitance a to the well and constant capacitance b to nodes fixed at ground. An ohmic conductance g connects it to ground. At time t after the step, the word-line potential is u = v·a/(a + b)·exp(−g·t/(a + b)), and the word-line charge is a·(u − v) + b·u.

The erase stress is the well potential minus the word-line potential. For a floating word line, whose charge stays constant, it is v·b/(a + b). To first order in g·t/(a + b), leakage adds v·a·g·t/(a + b)² to this stress.
-/

open Real

namespace EraseStressOnALeakyWord

/-- With the exponentially decaying word-line potential, the time derivative of the word-line charge is −g·u, as ohmic leakage to ground requires. -/
theorem deriv_word_line_charge_eq_neg_conductance_mul_potential (a b g v t u : ℝ) (ha : 0 < a) (hb : 0 < b) (hg : 0 < g) (hv : 0 < v) (ht : 0 < t)
    (eu : u = v * a / (a + b) * exp ((-g) * t / (a + b))) :
    deriv (fun t ↦ a * (v * a / (a + b) * exp ((-g) * t / (a + b)) - v) + b * (v * a / (a + b) * exp ((-g) * t / (a + b)))) t = (-g) * u := by
  subst eu
  have hder : HasDerivAt (fun t ↦ a * (v * a / (a + b) * exp ((-g) * t / (a + b)) - v) + b * (v * a / (a + b) * exp ((-g) * t / (a + b)))) _ t :=
    ((((((hasDerivAt_id' _).const_mul (-g)).div_const (a + b)).exp.const_mul (v * a / (a + b))).sub_const v).const_mul a).fun_add (((((hasDerivAt_id' _).const_mul (-g)).div_const (a + b)).exp.const_mul (v * a / (a + b))).const_mul b)
  rw [hder.deriv]
  field_simp
  ring

/-- At time 0, the expression for the potential of the leaky word line equals the floating value a·v/(a + b). -/
theorem leaky_potential_at_zero_eq_floating_potential (a b g v : ℝ) (ha : 0 < a) (hb : 0 < b) (hg : 0 < g) (hv : 0 < v) :
    v * a / (a + b) * exp ((-g) * 0 / (a + b)) = a * v / (a + b) := by
  simp
  ring

/-- The ratio of the first-order leakage correction to the floating erase stress is the capacitance ratio a/b times g·t/(a + b). -/
theorem first_leakage_correction_div_floating_stress (a b g v t : ℝ) (ha : 0 < a) (hb : 0 < b) (hg : 0 < g) (hv : 0 < v) (ht : 0 < t) :
    v * a * g * t / (a + b) ^ 2 / (v * b / (a + b)) = a / b * (g * t / (a + b)) := by
  field_simp

/-- The derivative of the floating erase stress with respect to the capacitance b to ground is v·a/(a + b)². -/
theorem deriv_floating_stress_wrt_ground_capacitance (a b v : ℝ) (ha : 0 < a) (hb : 0 < b) (hv : 0 < v) :
    deriv (fun b ↦ v * b / (a + b)) b = v * a / (a + b) ^ 2 := by
  have hder : HasDerivAt (fun b ↦ v * b / (a + b)) _ b :=
    ((hasDerivAt_id' _).const_mul v).fun_div ((hasDerivAt_id' _).const_add a) (by positivity)
  rw [hder.deriv]
  ring

end EraseStressOnALeakyWord
